import Mathlib

/-!
# Dependence of the d-band centre on bond length and coordination at fixed filling

An atom at a transition-metal surface has z nearest neighbours at distance r; the coordination number z is treated as continuous. Its local d band is modelled as a rectangle of width W, filled to the fraction fo up to the Fermi level, so the band centre relative to the Fermi level is −(fo − 1/2)·W. In nearest-neighbour tight binding, each neighbour adds equally to the variance of the band, and the hopping integrals are assumed to scale as r⁻⁵, giving W ∝ √z·r⁻⁵. With the constant of proportionality set to 1, W = √z/r⁵ and the centre relative to the Fermi level is −(fo − 1/2)·√z/r⁵. The theorems take this expression as given and compute its partial derivatives at fixed filling fo, for positive z, r and fo.
-/

open Real

namespace DependenceOfTheDBandCentre

/-- At fixed filling and coordination, the derivative of the d-band centre, measured from the Fermi level, with respect to the bond length r is 5·(fo − 1/2)·W/r, where W = √z/r⁵. -/
theorem band_centre_deriv_bond_length (z r fo : ℝ) (hz : 0 < z) (hr : 0 < r) (hfo : 0 < fo) :
    deriv (fun r ↦ (-(fo - 1 / 2)) * √z * (1 / r ^ 5)) r = 5 * (fo - 1 / 2) * √z * (1 / r ^ 5) / r := by
  have hder : HasDerivAt (fun r ↦ (-(fo - 1 / 2)) * √z * (1 / r ^ 5)) _ r :=
    ((hasDerivAt_const _ 1).fun_div ((hasDerivAt_id' _).fun_pow 5) (by positivity)).const_mul ((-(fo - 1 / 2)) * √z)
  rw [hder.deriv]
  field_simp
  ring

/-- At fixed filling and bond length, the derivative of the d-band centre, measured from the Fermi level, with respect to the coordination number z is −(fo − 1/2)·W/(2z), where W = √z/r⁵. -/
theorem band_centre_deriv_coordination (z r fo : ℝ) (hz : 0 < z) (hr : 0 < r) (hfo : 0 < fo) :
    deriv (fun z ↦ (-(fo - 1 / 2)) * √z * (1 / r ^ 5)) z = (-(fo - 1 / 2)) * √z * (1 / r ^ 5) / (2 * z) := by
  have hder : HasDerivAt (fun z ↦ (-(fo - 1 / 2)) * √z * (1 / r ^ 5)) _ z :=
    (((hasDerivAt_id' _).sqrt (by positivity)).const_mul (-(fo - 1 / 2))).mul_const (1 / r ^ 5)
  rw [hder.deriv]
  grind

end DependenceOfTheDBandCentre
